import Mathlib

/-!
# Saturation of an avalanche-diode array with two-state cells

An array has Mc square cells of pitch ps, each with a dead border of width gs on every side and an active square of width ws = ps − 2·gs. The light is uniform and photons arrive as a Poisson process. A photon in the active square of a ready cell fires it with probability Ps. A fired cell gives one count and ignores further photons until it recovers. Cells start ready; there are no dark counts, afterpulses or cross-talk.

In a pulse of fluence Hx (mean incident photons per area), no cell recovers, and the mean count per area is (1 − exp(−Ps·ws²·Hx))/ps².

In steady light of flux Ph (mean incident photons per area and time), cells recover after a mean time ts. With the effective area sg = Ps·ws², the count rate per cell is sg·Ph/(1 + sg·Ph·ts). The theorems take all parameters positive.
-/

open Real

namespace SaturationOfAnAvalancheDiodeArray

/-- The cell area ps² times the firing probability Ps times the fill factor (1 − 2·gs/ps)² equals Ps times the active area (ps − 2·gs)². -/
theorem effective_area_eq_firing_probability_mul_active_area (ps gs Ps : ℝ) (hps : 0 < ps) (hgs : 0 < gs) (hPs : 0 < Ps) :
    ps ^ 2 * Ps * (1 - 2 * gs / ps) ^ 2 = Ps * (ps - 2 * gs) ^ 2 := by
  field_simp

/-- The derivative of the mean count per area with respect to fluence, at zero fluence, equals the detection efficiency Ps·ws²/ps². -/
theorem initial_slope_of_counts_per_area_eq_efficiency (ps ws Ps : ℝ) (hps : 0 < ps) (hws : 0 < ws) (hPs : 0 < Ps) :
    deriv (fun Hx ↦ (1 - exp ((-Ps) * ws ^ 2 * Hx)) / ps ^ 2) 0 = Ps * ws ^ 2 / ps ^ 2 := by
  have hder : HasDerivAt (fun Hx ↦ (1 - exp ((-Ps) * ws ^ 2 * Hx)) / ps ^ 2) _ 0 :=
    (((hasDerivAt_id' _).const_mul ((-Ps) * ws ^ 2)).exp.const_sub 1).div_const (ps ^ 2)
  rw [hder.deriv]
  norm_num

/-- With mean photon number N̄ = Hx·Mc·ps² on the array and efficiency η = Ps·ws²/ps², the expression exp(−N̄·η/Mc) for the probability that a cell stays ready equals exp(−Ps·ws²·Hx). The number of cells and the pitch cancel. -/
theorem cell_number_and_pitch_cancel_in_ready_probability (ps ws Hx Mc Ps : ℝ) (hps : 0 < ps) (hws : 0 < ws) (hHx : 0 < Hx) (hMc : 0 < Mc)
    (hPs : 0 < Ps) :
    exp ((-(Hx * Mc * ps ^ 2)) * (Ps * ws ^ 2 / ps ^ 2) / Mc) = exp ((-Ps) * ws ^ 2 * Hx) := by
  field_simp

/-- The steady count rate per cell, sg·Ph/(1 + sg·Ph·ts), equals (1/ts)·Ph/(Ph + Φₛ), where Φₛ = 1/(sg·ts) is the saturation flux. -/
theorem count_rate_in_terms_of_saturation_flux (sg ts Ph : ℝ) (hsg : 0 < sg) (hts : 0 < ts) (hPh : 0 < Ph) :
    sg * Ph / (1 + sg * Ph * ts) = 1 / ts * Ph / (Ph + 1 / (sg * ts)) := by
  field_simp
  ring

end SaturationOfAnAvalancheDiodeArray
